import Mathlib

/-!
# Adsorbate balance and growth rate in ion-beam-induced deposition

An ion beam dissociates molecules adsorbed from a gas in at most one layer, and the fragments form a deposit. Surface diffusion is neglected. Jx is the gas flux times the sticking fraction on free sites, nx the density of sites, tx the mean residence time, sx the dissociation cross-section, fx the ion flux, ns the steady density of adsorbed molecules and Rx the dissociation rate per area. With k = Jx/nx + 1/tx, x is sx·fx/k, and q is the value of x at the centre of a Gaussian beam. Where time appears, t is the time multiplied by k, and nt is the adsorbed density divided by its steady value without the beam. G is the volume deposited per ion at that beam-free density, divided by the volume sputtered per ion.
-/

open Real

namespace AdsorbateBalanceAndGrowthRateIn

/-- At the density ns = Jx/(Jx/nx + 1/tx + sx·fx), adsorption on free sites balances desorption and dissociation by the beam. -/
theorem steady_density_balances_adsorption_and_losses (Jx nx tx sx fx ns : ℝ) (hJx : 0 < Jx) (hnx : 0 < nx) (htx : 0 < tx) (hsx : 0 < sx)
    (hfx : 0 < fx) (ens : ns = Jx / (Jx / nx + 1 / tx + sx * fx)) :
    Jx * (1 - ns / nx) - ns / tx - sx * fx * ns = 0 := by
  subst ens
  field_simp
  ring

/-- As a function of the gas supply Jx, the steady dissociation rate has the form R∞·Jx/(Jx + Jc), with R∞ = nx·sx·fx and Jc = nx·(1/tx + sx·fx). -/
theorem steady_dissociation_rate_saturates_in_gas_supply (Jx nx tx sx fx ns Rx : ℝ) (hJx : 0 < Jx) (hnx : 0 < nx) (htx : 0 < tx) (hsx : 0 < sx)
    (hfx : 0 < fx) (ens : ns = Jx / (Jx / nx + 1 / tx + sx * fx)) (eRx : Rx = sx * fx * ns) :
    Rx = nx * sx * fx * Jx / (Jx + nx * (1 / tx + sx * fx)) := by
  subst eRx ens
  field_simp
  ring

/-- As a function of the site density nx, the steady dissociation rate has the form R∞·nx/(nx + nc), with R∞ = Jx·sx·fx/(1/tx + sx·fx) and nc = Jx/(1/tx + sx·fx). -/
theorem steady_dissociation_rate_saturates_in_site_density (Jx nx tx sx fx ns Rx : ℝ) (hJx : 0 < Jx) (hnx : 0 < nx) (htx : 0 < tx) (hsx : 0 < sx)
    (hfx : 0 < fx) (ens : ns = Jx / (Jx / nx + 1 / tx + sx * fx)) (eRx : Rx = sx * fx * ns) :
    Rx = Jx * sx * fx / (1 / tx + sx * fx) * nx / (nx + Jx / (1 / tx + sx * fx)) := by
  subst eRx ens
  field_simp
  ring

/-- As a function of the residence time tx, the steady dissociation rate has the form R∞·tx/(tx + tc), with R∞ = Jx·sx·fx/(Jx/nx + sx·fx) and tc = 1/(Jx/nx + sx·fx). -/
theorem steady_dissociation_rate_saturates_in_residence_time (Jx nx tx sx fx ns Rx : ℝ) (hJx : 0 < Jx) (hnx : 0 < nx) (htx : 0 < tx) (hsx : 0 < sx)
    (hfx : 0 < fx) (ens : ns = Jx / (Jx / nx + 1 / tx + sx * fx)) (eRx : Rx = sx * fx * ns) :
    Rx = Jx * sx * fx / (Jx / nx + sx * fx) * tx / (tx + 1 / (Jx / nx + sx * fx)) := by
  subst eRx ens
  field_simp
  ring

/-- The derivative of log(2 + q) − q/(2 + q) with respect to q is q/(2 + q)². The differentiated expression is ln 2 times the derivative of the deposit's squared full width at half maximum with respect to the beam's squared full width at half maximum, at fixed beam current and without sputtering. -/
theorem deriv_of_squared_width_sensitivity (q : ℝ) (hq : 0 < q) :
    deriv (fun q ↦ log (2 + q) - q / (2 + q)) q = q / (2 + q) ^ 2 := by
  have hder : HasDerivAt (fun q ↦ log (2 + q) - q / (2 + q)) _ q :=
    (((hasDerivAt_id' _).const_add 2).log (by positivity)).fun_sub ((hasDerivAt_id' _).fun_div ((hasDerivAt_id' _).const_add 2) (by positivity))
  rw [hder.deriv]
  field_simp
  ring

/-- The relative density nt = 1/(1 + x) + x/(1 + x)·exp(−(1 + x)·t) satisfies the scaled balance equation: its derivative with respect to t is 1 − (1 + x)·nt. -/
theorem exponential_relaxation_solves_scaled_balance (x t nt : ℝ) (hx : 0 < x) (ht : 0 < t)
    (ent : nt = 1 / (1 + x) + x / (1 + x) * exp ((-(1 + x)) * t)) :
    deriv (fun t ↦ 1 / (1 + x) + x / (1 + x) * exp ((-(1 + x)) * t)) t = 1 - (1 + x) * nt := by
  subst ent
  have hder : HasDerivAt (fun t ↦ 1 / (1 + x) + x / (1 + x) * exp ((-(1 + x)) * t)) _ t :=
    (((hasDerivAt_id' _).const_mul (-(1 + x))).exp.const_mul (x / (1 + x))).const_add (1 / (1 + x))
  rw [hder.deriv]
  field_simp
  ring

end AdsorbateBalanceAndGrowthRateIn
